import Mathlib

/-!
# Rigid-ion error in a diatomic molecule: a model potential and the Debye–Waller correction

An electronic level of a diatomic molecule shifts when the atoms vibrate. The rigid-ion approximation to the Debye–Waller term drops the mixed second derivative of the electron's potential with respect to the two atomic positions, and fixes the on-site terms from first derivatives by translation invariance.

In the model potential, an electron on the molecular axis is bound harmonically to the atoms at X1 and X2, with stiffnesses c1 and c2, and to a bond charge at their midpoint, with stiffness cb. The coordinate zmin is the centre of the combined harmonic well.

For the correction, atoms of masses ma and mb stretch along the axis with the centre of mass fixed. dd is the expectation value of the mixed second derivative in the electronic level, taken as positive. Energies are divided by the mean square change in the interatomic distance.
-/

open Real

namespace RigidIonErrorInADiatomic

/-- At the electron coordinate zmin, the model potential equals ((c1 + cb/2)(c2 + cb/2)/(c1 + c2 + cb) − cb/4)/2 times the squared distance between the atoms. -/
theorem model_potential_at_well_centre (c1 c2 cb X1 X2 zmin : ℝ) (hc1 : 0 < c1) (hc2 : 0 < c2) (hcb : 0 < cb) (hX1 : 0 < X1)
    (hX2 : 0 < X2)
    (ezmin : zmin = ((c1 + cb / 2) * X1 + (c2 + cb / 2) * X2) / (c1 + c2 + cb)) :
    c1 / 2 * (zmin - X1) ^ 2 + c2 / 2 * (zmin - X2) ^ 2 + cb / 2 * (zmin - (X1 + X2) / 2) ^ 2 = ((c1 + cb / 2) * (c2 + cb / 2) / (c1 + c2 + cb) - cb / 4) * (X1 - X2) ^ 2 / 2 := by
  subst ezmin
  field_simp
  ring

/-- The on-site and off-site corrections to the rigid-ion Debye–Waller term add up to −dd/2 per mean square change in the interatomic distance, whatever the two masses. -/
theorem onsite_add_offsite_correction_eq_neg_half_mixed_derivative (ma mb dd : ℝ) (hma : 0 < ma) (hmb : 0 < mb) (hdd : 0 < dd) :
    (-dd) / 2 * ((mb / (ma + mb)) ^ 2 + (ma / (ma + mb)) ^ 2) - dd * ma * mb / (ma + mb) ^ 2 = (-dd) / 2 := by
  field_simp
  ring

end RigidIonErrorInADiatomic
